import Mathlib

/-!
# Scale length of a double-gate fin with two gate dielectrics

A symmetric double-gate fin (width t_s, permittivity ε_s) carries on each side an interlayer (thickness t₁, relative permittivity e1), then a film (thickness t₂, relative permittivity e2), then a metal gate. The layers are uniform and isotropic, and mobile charge is omitted. The departure from the long-channel potential obeys Laplace's equation and vanishes on the gates; the scale length λ is its largest decay length along the channel.

Write Ta = tan(t₁/λ), Tb = tan(t₂/λ) and Dd = Ta/e1 + Tb/e2, with e1, e2, Ta, Tb positive. Multiplying the layers' transfer matrices in the correct order gives the condition ε_s·tan(t_s/(2λ)) = Yr, where Yr = e1·(e2 − e1·Ta·Tb)/(e1·Tb + e2·Ta). The reversed, wrong order replaces Yr by Yw = e2·(e1 − e2·Ta·Tb)/(e1·Tb + e2·Ta).
-/

open Real

namespace ScaleLengthOfADoubleGate

/-- The right side Yw of the scale-length condition with the layers in the wrong order equals (1 − (e2/e1)·Ta·Tb)/Dd. -/
theorem wrong_order_right_side_eq (e1 e2 Ta Tb Dd Yw : ℝ) (he1 : 0 < e1) (he2 : 0 < e2) (hTa : 0 < Ta) (hTb : 0 < Tb)
    (eDd : Dd = Ta / e1 + Tb / e2)
    (eYw : Yw = e2 * (e1 - e2 * Ta * Tb) / (e1 * Tb + e2 * Ta)) :
    Yw = (1 - e2 / e1 * Ta * Tb) / Dd := by
  subst eYw eDd
  field_simp
  ring

/-- The derivative of Ta·Tb/(Ta/e1 + Tb/e2) with respect to the interlayer's tangent Ta, at fixed Tb, is Tb²/(e2·Dd²). -/
theorem deriv_tangent_product_ratio_wrt_interlayer_tangent (e1 e2 Ta Tb Dd : ℝ) (he1 : 0 < e1) (he2 : 0 < e2) (hTa : 0 < Ta) (hTb : 0 < Tb)
    (eDd : Dd = Ta / e1 + Tb / e2) :
    deriv (fun Ta ↦ Ta * Tb / (Ta / e1 + Tb / e2)) Ta = Tb ^ 2 / (e2 * Dd ^ 2) := by
  subst eDd
  have hder : HasDerivAt (fun Ta ↦ Ta * Tb / (Ta / e1 + Tb / e2)) _ Ta :=
    ((hasDerivAt_id' _).mul_const Tb).fun_div (((hasDerivAt_id' _).div_const e1).add_const (Tb / e2)) (by positivity)
  rw [hder.deriv]
  field_simp
  ring

/-- The derivative of Ta·Tb/(Ta/e1 + Tb/e2) with respect to the film's tangent Tb, at fixed Ta, is Ta²/(e1·Dd²). -/
theorem deriv_tangent_product_ratio_wrt_film_tangent (e1 e2 Ta Tb Dd : ℝ) (he1 : 0 < e1) (he2 : 0 < e2) (hTa : 0 < Ta) (hTb : 0 < Tb)
    (eDd : Dd = Ta / e1 + Tb / e2) :
    deriv (fun Tb ↦ Ta * Tb / (Ta / e1 + Tb / e2)) Tb = Ta ^ 2 / (e1 * Dd ^ 2) := by
  subst eDd
  have hder : HasDerivAt (fun Tb ↦ Ta * Tb / (Ta / e1 + Tb / e2)) _ Tb :=
    ((hasDerivAt_id' _).const_mul Ta).fun_div (((hasDerivAt_id' _).div_const e2).const_add (Ta / e1)) (by positivity)
  rw [hder.deriv]
  field_simp
  ring

/-- The right side Yr of the scale-length condition with the layers in the correct order equals (1 − (e1/e2)·Ta·Tb)/Dd. -/
theorem correct_order_right_side_eq (e1 e2 Ta Tb Dd Yr : ℝ) (he1 : 0 < e1) (he2 : 0 < e2) (hTa : 0 < Ta) (hTb : 0 < Tb)
    (eDd : Dd = Ta / e1 + Tb / e2)
    (eYr : Yr = e1 * (e2 - e1 * Ta * Tb) / (e1 * Tb + e2 * Ta)) :
    Yr = (1 - e1 / e2 * Ta * Tb) / Dd := by
  subst eYr eDd
  field_simp
  ring

/-- The difference Yr − Yw between the correct and the wrong right side of the scale-length condition equals (e2² − e1²)·Ta·Tb/(e1·Tb + e2·Ta). -/
theorem correct_minus_wrong_right_side_eq (e1 e2 Ta Tb Yr Yw : ℝ) (he1 : 0 < e1) (he2 : 0 < e2) (hTa : 0 < Ta) (hTb : 0 < Tb)
    (eYr : Yr = e1 * (e2 - e1 * Ta * Tb) / (e1 * Tb + e2 * Ta))
    (eYw : Yw = e2 * (e1 - e2 * Ta * Tb) / (e1 * Tb + e2 * Ta)) :
    Yr - Yw = (e2 ^ 2 - e1 ^ 2) * Ta * Tb / (e1 * Tb + e2 * Ta) := by
  subst eYw eYr
  ring

end ScaleLengthOfADoubleGate
